import Mathlib

/-!
# Piezoresistance from valley repopulation in a cubic semiconductor

A cubic n-type semiconductor has three pairs of conduction-band valleys, on the x, y and z cube axes. A uniaxial stress X along x (tension positive) shifts the valley edges linearly. The non-degenerate electrons redistribute among the pairs by Boltzmann factors, while the mobilities within each valley stay fixed.

uu is Ξ_u/(kT), with Ξ_u the deformation potential for the relative valley shifts, k Boltzmann's constant and T the temperature. rr is μ_t/μ_l, the mobility transverse to a valley's axis divided by that along it. s11 and s12 are the elastic compliances S11 and S12: the strain is s11·X along x and s12·X along y and z. These four quantities are taken as positive. p11s is the longitudinal piezoresistance coefficient π11 = −(2/3)·uu·(s11 − s12)·(rr − 1)/(2·rr + 1).
-/

open Real

namespace PiezoresistanceFromValleyRepopulationInA

/-- At fixed electron density, the relative change of the resistivity along the stress, per unit stress at zero stress, is π11. -/
theorem longitudinal_piezoresistance_coefficient (uu rr s11 s12 p11s : ℝ) (huu : 0 < uu) (hrr : 0 < rr) (hs11 : 0 < s11) (hs12 : 0 < s12)
    (ep11s : p11s = (-(2 / 3)) * uu * (s11 - s12) * (rr - 1) / (2 * rr + 1)) :
    deriv (fun X ↦ -log ((exp ((-uu) * s11 * X) / rr + 2 * exp ((-uu) * s12 * X)) / (exp ((-uu) * s11 * X) + 2 * exp ((-uu) * s12 * X)))) 0 = p11s := by
  subst ep11s
  have hder : HasDerivAt (fun X ↦ -log ((exp ((-uu) * s11 * X) / rr + 2 * exp ((-uu) * s12 * X)) / (exp ((-uu) * s11 * X) + 2 * exp ((-uu) * s12 * X)))) _ 0 :=
    ((((((hasDerivAt_id' _).const_mul ((-uu) * s11)).exp.div_const rr).fun_add (((hasDerivAt_id' _).const_mul ((-uu) * s12)).exp.const_mul 2)).fun_div (((hasDerivAt_id' _).const_mul ((-uu) * s11)).exp.fun_add (((hasDerivAt_id' _).const_mul ((-uu) * s12)).exp.const_mul 2)) (by positivity)).log (by positivity)).fun_neg
  rw [hder.deriv]
  field_simp
  ring

/-- At fixed electron density, the relative change of the resistivity along y, per unit stress along x at zero stress, is −π11/2. -/
theorem transverse_piezoresistance_eq_neg_half_longitudinal (uu rr s11 s12 p11s : ℝ) (huu : 0 < uu) (hrr : 0 < rr) (hs11 : 0 < s11) (hs12 : 0 < s12)
    (ep11s : p11s = (-(2 / 3)) * uu * (s11 - s12) * (rr - 1) / (2 * rr + 1)) :
    deriv (fun X ↦ -log ((exp ((-uu) * s11 * X) + exp ((-uu) * s12 * X) + exp ((-uu) * s12 * X) / rr) / (exp ((-uu) * s11 * X) + 2 * exp ((-uu) * s12 * X)))) 0 = (-p11s) / 2 := by
  subst ep11s
  have hder : HasDerivAt (fun X ↦ -log ((exp ((-uu) * s11 * X) + exp ((-uu) * s12 * X) + exp ((-uu) * s12 * X) / rr) / (exp ((-uu) * s11 * X) + 2 * exp ((-uu) * s12 * X)))) _ 0 :=
    ((((((hasDerivAt_id' _).const_mul ((-uu) * s11)).exp.fun_add ((hasDerivAt_id' _).const_mul ((-uu) * s12)).exp).fun_add (((hasDerivAt_id' _).const_mul ((-uu) * s12)).exp.div_const rr)).fun_div (((hasDerivAt_id' _).const_mul ((-uu) * s11)).exp.fun_add (((hasDerivAt_id' _).const_mul ((-uu) * s12)).exp.const_mul 2)) (by positivity)).log (by positivity)).fun_neg
  rw [hder.deriv]
  field_simp
  ring

/-- For a bar along x with a fixed number of electrons, the relative change of resistance per longitudinal strain, at zero stress, is 2 + π11/S11. -/
theorem gauge_factor_eq_two_add_piezoresistance_div_compliance (uu rr s11 s12 p11s : ℝ) (huu : 0 < uu) (hrr : 0 < rr) (hs11 : 0 < s11) (hs12 : 0 < s12)
    (ep11s : p11s = (-(2 / 3)) * uu * (s11 - s12) * (rr - 1) / (2 * rr + 1)) :
    deriv (fun X ↦ log ((1 + s11 * X) ^ 2 / ((exp ((-uu) * s11 * X) / rr + 2 * exp ((-uu) * s12 * X)) / (exp ((-uu) * s11 * X) + 2 * exp ((-uu) * s12 * X))))) 0 / s11 = 2 + p11s / s11 := by
  subst ep11s
  have hder : HasDerivAt (fun X ↦ log ((1 + s11 * X) ^ 2 / ((exp ((-uu) * s11 * X) / rr + 2 * exp ((-uu) * s12 * X)) / (exp ((-uu) * s11 * X) + 2 * exp ((-uu) * s12 * X))))) _ 0 :=
    (((((hasDerivAt_id' _).const_mul s11).const_add 1).fun_pow 2).fun_div (((((hasDerivAt_id' _).const_mul ((-uu) * s11)).exp.div_const rr).fun_add (((hasDerivAt_id' _).const_mul ((-uu) * s12)).exp.const_mul 2)).fun_div (((hasDerivAt_id' _).const_mul ((-uu) * s11)).exp.fun_add (((hasDerivAt_id' _).const_mul ((-uu) * s12)).exp.const_mul 2)) (by positivity)) (by positivity)).log (by positivity)
  rw [hder.deriv]
  field_simp
  ring

end PiezoresistanceFromValleyRepopulationInA
